import Mathlib

/-!
# Piezoelectric coefficients of a layered ferroelectric with polar layers and soft gaps

A model ferroelectric is stacked along its polarisation, axis 3. Each cell, of area xA, height xc and volume xV, holds a polar layer with charges −xq below and +xq above at separation xu, and a gap xg. The layer also carries a constant electronic dipole xm; xp is the total cell dipole and xP the polarisation. Layer and gap act as springs in series with constants xK and xk; xX is their total extension, xf = xk/(xK + xk) the layer's share of it, and xks the series spring constant. In-plane stretching narrows the preferred gap by the fraction xn per unit strain. The variable t is the strain, at zero macroscopic field. The proper piezoelectric coefficients are xe33 = −xP + xq·xf/xA and xe31 = xq·xf·xn·xg/xV.
-/

open Real

namespace PiezoelectricCoefficientsOfALayeredFerroelectric

/-- When the layer takes the share xf of the total extension and the gap takes the rest, their elastic energies add up to that of a single spring with constant xK·xk/(xK + xk). -/
theorem layer_and_gap_energy_eq_series_spring_energy (xK xk xX xf xks : ℝ) (hxK : 0 < xK) (hxk : 0 < xk) (hxX : 0 < xX)
    (exf : xf = xk / (xK + xk)) (exks : xks = xK * xk / (xK + xk)) :
    xK * (xf * xX) ^ 2 / 2 + xk * (xX - xf * xX) ^ 2 / 2 = xks * xX ^ 2 / 2 := by
  subst exks exf
  field_simp
  ring

/-- The derivative of the electrode charge per cell (dipole over height) with respect to the strain along axis 3, taken at zero strain and divided by the cell area, equals xe33. -/
theorem electrode_charge_deriv_axial_strain_eq_e33 (xK xk xq xu xg xA xm xc xV xp xP xf xe33 : ℝ) (hxK : 0 < xK) (hxk : 0 < xk)
    (hxq : 0 < xq) (hxu : 0 < xu) (hxg : 0 < xg) (hxA : 0 < xA) (hxm : 0 < xm)
    (hne : (xu + xg) * (1 + 0) ≠ 0) (exc : xc = xu + xg) (exV : xV = xA * xc)
    (exp : xp = xq * xu + xm) (exP : xP = xp / xV) (exf : xf = xk / (xK + xk))
    (exe33 : xe33 = (-xP) + xq * xf / xA) :
    deriv (fun t ↦ (xq * (xu + xk / (xK + xk) * (xu + xg) * t) + xm) / ((xu + xg) * (1 + t))) 0 / xA = xe33 := by
  subst exe33 exf exP exp exV exc
  have hder : HasDerivAt (fun t ↦ (xq * (xu + xk / (xK + xk) * (xu + xg) * t) + xm) / ((xu + xg) * (1 + t))) _ 0 :=
    (((((hasDerivAt_id' _).const_mul (xk / (xK + xk) * (xu + xg))).const_add xu).const_mul xq).add_const xm).fun_div (((hasDerivAt_id' _).const_add 1).const_mul (xu + xg)) (by positivity)
  rw [hder.deriv]
  field_simp
  ring

/-- The derivative of the electrode charge per cell with respect to the strain along one in-plane axis, taken at zero strain and divided by the reference cell area, equals xe31. -/
theorem electrode_charge_deriv_in_plane_strain_eq_e31 (xK xk xq xu xg xn xA xm xc xV xf xe31 : ℝ) (hxK : 0 < xK) (hxk : 0 < xk) (hxq : 0 < xq)
    (hxu : 0 < xu) (hxg : 0 < xg) (hxn : 0 < xn) (hxA : 0 < xA) (hxm : 0 < xm)
    (exc : xc = xu + xg) (exV : xV = xA * xc) (exf : xf = xk / (xK + xk))
    (exe31 : xe31 = xq * xf * xn * xg / xV) :
    deriv (fun t ↦ (xq * (xu + xk / (xK + xk) * xn * xg * t) + xm) / (xu + xg)) 0 / xA = xe31 := by
  subst exe31 exf exV exc
  have hder : HasDerivAt (fun t ↦ (xq * (xu + xk / (xK + xk) * xn * xg * t) + xm) / (xu + xg)) _ 0 :=
    (((((hasDerivAt_id' _).const_mul (xk / (xK + xk) * xn * xg)).const_add xu).const_mul xq).add_const xm).div_const (xu + xg)
  rw [hder.deriv]
  field_simp

/-- The derivative of the polarisation with respect to the strain along one in-plane axis, at zero strain, is −xP + xe31. This is the improper piezoelectric coefficient. -/
theorem polarisation_deriv_in_plane_strain_eq_neg_polarisation_add_e31 (xK xk xq xu xg xn xA xm xc xV xp xP xf xe31 : ℝ) (hxK : 0 < xK) (hxk : 0 < xk)
    (hxq : 0 < xq) (hxu : 0 < xu) (hxg : 0 < xg) (hxn : 0 < xn) (hxA : 0 < xA) (hxm : 0 < xm)
    (hne : xA * (xu + xg) * (1 + 0) ≠ 0) (exc : xc = xu + xg) (exV : xV = xA * xc)
    (exp : xp = xq * xu + xm) (exP : xP = xp / xV) (exf : xf = xk / (xK + xk))
    (exe31 : xe31 = xq * xf * xn * xg / xV) :
    deriv (fun t ↦ (xq * (xu + xk / (xK + xk) * xn * xg * t) + xm) / (xA * (xu + xg) * (1 + t))) 0 = (-xP) + xe31 := by
  subst exe31 exf exP exp exV exc
  have hder : HasDerivAt (fun t ↦ (xq * (xu + xk / (xK + xk) * xn * xg * t) + xm) / (xA * (xu + xg) * (1 + t))) _ 0 :=
    (((((hasDerivAt_id' _).const_mul (xk / (xK + xk) * xn * xg)).const_add xu).const_mul xq).add_const xm).fun_div (((hasDerivAt_id' _).const_add 1).const_mul (xA * (xu + xg))) (by positivity)
  rw [hder.deriv]
  field_simp
  ring

/-- If the charge separation in the layer grows in proportion to the cell height, the derivative of the electrode charge with respect to the strain along axis 3, at zero strain and per cell area, is −xm/xV. -/
theorem clamped_ion_e33_eq_neg_electronic_dipole_div_volume (xq xu xg xA xm xc xV : ℝ) (hxq : 0 < xq) (hxu : 0 < xu) (hxg : 0 < xg) (hxA : 0 < xA)
    (hxm : 0 < xm) (hne : (xu + xg) * (1 + 0) ≠ 0) (exc : xc = xu + xg) (exV : xV = xA * xc) :
    deriv (fun t ↦ (xq * xu * (1 + t) + xm) / ((xu + xg) * (1 + t))) 0 / xA = (-xm) / xV := by
  subst exV exc
  have hder : HasDerivAt (fun t ↦ (xq * xu * (1 + t) + xm) / ((xu + xg) * (1 + t))) _ 0 :=
    ((((hasDerivAt_id' _).const_add 1).const_mul (xq * xu)).add_const xm).fun_div (((hasDerivAt_id' _).const_add 1).const_mul (xu + xg)) (by positivity)
  rw [hder.deriv]
  field_simp
  ring

/-- The clamped-ion part −xm/xV and the internal-strain part (xq/xA)·(xf − xu/xc) add up to xe33. -/
theorem clamped_ion_add_internal_strain_eq_e33 (xK xk xq xu xg xA xm xc xV xp xP xf xe33 : ℝ) (hxK : 0 < xK) (hxk : 0 < xk)
    (hxq : 0 < xq) (hxu : 0 < xu) (hxg : 0 < xg) (hxA : 0 < xA) (hxm : 0 < xm)
    (exc : xc = xu + xg) (exV : xV = xA * xc) (exp : xp = xq * xu + xm) (exP : xP = xp / xV)
    (exf : xf = xk / (xK + xk)) (exe33 : xe33 = (-xP) + xq * xf / xA) :
    (-xm) / xV + xq / xA * (xf - xu / xc) = xe33 := by
  subst exe33 exf exP exp exV exc
  field_simp
  ring

/-- Pairing the charges across the gap instead of within the layer lowers the polarisation by xq/xA and the strain share by 1. The expression for xe33 keeps its value under this change. -/
theorem e33_unchanged_by_pairing_charges_across_gap (xK xk xq xu xg xA xm xc xV xp xP xf xe33 : ℝ) (hxK : 0 < xK) (hxk : 0 < xk)
    (hxq : 0 < xq) (hxu : 0 < xu) (hxg : 0 < xg) (hxA : 0 < xA) (hxm : 0 < xm)
    (exc : xc = xu + xg) (exV : xV = xA * xc) (exp : xp = xq * xu + xm) (exP : xP = xp / xV)
    (exf : xf = xk / (xK + xk)) (exe33 : xe33 = (-xP) + xq * xf / xA) :
    (-(xP - xq / xA)) + xq * (xf - 1) / xA = xe33 := by
  subst exe33 exf exP exp exV exc
  ring

end PiezoelectricCoefficientsOfALayeredFerroelectric
